import Mathlib

/-!
# Germanium content of the oxide formed on a SiGe alloy

A Si₁₋ₓGeₓ alloy is oxidised. The alloy is modelled as a uniform, unstrained ideal solution and the oxide as an ideal mixture of SiO₂ and GeO₂. Each increment of oxide forms in equilibrium with the alloy through the reaction GeO₂ + Si → SiO₂ + Ge and exchanges no atoms afterwards.

In the theorems, x is the Ge mole fraction of the alloy and 1 − x its Si fraction. The constant k is exp(ΔG°/RT), where ΔG° is the standard molar free energy of the reaction, R the gas constant and T the absolute temperature. The symbol yk is the GeO₂ mole fraction of the newly formed oxide, taken as given by k·x/(1 − x + k·x). Both x and k are assumed positive, and the denominators nonzero.
-/

open Real

namespace GermaniumContentOfTheOxideFormed

/-- The GeO₂ fraction yk = k·x/(1 − x + k·x) satisfies the equilibrium relation yk/(1 − yk) = k·x/(1 − x): the GeO₂-to-SiO₂ ratio of the new oxide is k times the Ge-to-Si ratio of the alloy. -/
theorem oxide_fraction_satisfies_equilibrium_relation (x k yk : ℝ) (hx : 0 < x) (hk : 0 < k) (hne : 1 - x + k * x ≠ 0) (hne1 : 1 - yk ≠ 0)
    (hne2 : 1 - x ≠ 0) (eyk : yk = k * x / (1 - x + k * x)) :
    yk / (1 - yk) = k * x / (1 - x) := by
  subst eyk
  grind

/-- The Ge fraction of the alloy minus the GeO₂ fraction of the new oxide is x − yk = x(1 − x)(1 − k)/(1 − x + k·x). -/
theorem alloy_minus_oxide_ge_fraction (x k yk : ℝ) (hx : 0 < x) (hk : 0 < k) (hne : 1 - x + k * x ≠ 0)
    (eyk : yk = k * x / (1 - x + k * x)) :
    x - yk = x * (1 - x) * (1 - k) / (1 - x + k * x) := by
  subst eyk
  grind

/-- At fixed k, the derivative of the new oxide's GeO₂ fraction k·x/(1 − x + k·x) with respect to the alloy's Ge fraction x is k/(1 − x + k·x)². -/
theorem deriv_oxide_fraction_wrt_alloy_fraction (x k : ℝ) (hx : 0 < x) (hk : 0 < k) (hne : 1 - x + k * x ≠ 0)
    (hne1 : (1 - x + k * x) ^ 2 ≠ 0) :
    deriv (fun x ↦ k * x / (1 - x + k * x)) x = k / (1 - x + k * x) ^ 2 := by
  have hder : HasDerivAt (fun x ↦ k * x / (1 - x + k * x)) _ x :=
    ((hasDerivAt_id' _).const_mul k).fun_div (((hasDerivAt_id' _).const_sub 1).fun_add ((hasDerivAt_id' _).const_mul k)) hne
  rw [hder.deriv]
  ring

end GermaniumContentOfTheOxideFormed
